import Mathlib

/-!
# Three-point versus four-point bending strength as a function of the Weibull modulus

Equal ground SiC dies are tested in three-point and four-point bending with the same outer span; the four-point inner span is half of it. Failure starts from one population of flaws spread uniformly over the tensile face, with the same two-parameter Weibull distribution in both fixtures. The stress on that face is uniaxial, uniform across the width and proportional to the bending moment.

The symbol q > 0 is the Weibull modulus. Under these premises the ratio of effective areas, four-point over three-point, is 1 + q/2. The ratio of characteristic peak stresses (at failure probability 1 − 1/e), three-point over four-point, is r = (1 + q/2)^(1/q), so ln r = log(1 + q/2)/q, with log the natural logarithm. The symbol u > 0 is half the modulus, u = q/2, so that q/(q + 2) = u/(1 + u).
-/

open Real

namespace ThreePointVersusFourPointBending

/-- The square of the effective area ratio at modulus q, (1 + q/2)², exceeds the effective area ratio at modulus 2q, which is 1 + q, by q²/4. -/
theorem area_ratio_sq_sub_area_ratio_at_doubled_modulus (q : ℝ) (hq : 0 < q) :
    (1 + q / 2) ^ 2 - (1 + q) = q ^ 2 / 4 := by
  ring

/-- For q > 0, the derivative of ln r = log(1 + q/2)/q with respect to the Weibull modulus q is [q/(q + 2) − log(1 + q/2)]/q². -/
theorem deriv_log_strength_ratio_wrt_modulus (q : ℝ) (hq : 0 < q) :
    deriv (fun q ↦ log (1 + q / 2) / q) q = (q / (q + 2) - log (1 + q / 2)) / q ^ 2 := by
  have hder : HasDerivAt (fun q ↦ log (1 + q / 2) / q) _ q :=
    ((((hasDerivAt_id' _).div_const 2).const_add 1).log (by positivity)).fun_div (hasDerivAt_id' _) (by positivity)
  rw [hder.deriv]
  field_simp
  ring

/-- For u > 0, the term u/(1 + u), which is q/(q + 2) in the slope of ln r, has derivative 1/(1 + u)² with respect to the half modulus u. -/
theorem deriv_rational_term_wrt_half_modulus (u : ℝ) (hu : 0 < u) :
    deriv (fun u ↦ u / (1 + u)) u = 1 / (1 + u) ^ 2 := by
  have hder : HasDerivAt (fun u ↦ u / (1 + u)) _ u :=
    (hasDerivAt_id' _).fun_div ((hasDerivAt_id' _).const_add 1) (by positivity)
  rw [hder.deriv]
  ring

end ThreePointVersusFourPointBending
